import Mathlib

/-!
# Thermal factors in one-phonon neutron scattering

A harmonic cubic crystal in thermal equilibrium at temperature T scatters neutrons incoherently. The frequency ω is positive when the neutron loses energy and negative when it gains energy. The one-phonon function is proportional to g(|ω|) / (ω (1 − exp(−ħω/kT))), where g is the density of modes. In a Debye spectrum g is proportional to ω² below the cutoff, so there the function is proportional to ω / (1 − exp(−ħω/kT)). In the theorems, s = ħ|ω|/kT is the size of the energy transfer divided by kT, and it is positive. The mean occupation of a mode with frequency |ω| is 1/(exp s − 1).
-/

open Real

namespace ThermalFactorsInOnePhononNeutron

/-- When the neutron gains energy, so that ħω/kT = −s, the factor 1/(ω (1 − exp(−ħω/kT))), with ω in units of kT/ħ, equals the mean phonon occupation 1/(exp s − 1) divided by s. -/
theorem one_phonon_factor_at_energy_gain (s : ℝ) (hs : 0 < s) (hne : (-s) * (1 - exp s) ≠ 0) (hne1 : s * (exp s - 1) ≠ 0) :
    1 / ((-s) * (1 - exp s)) = 1 / (s * (exp s - 1)) := by
  ring

/-- The function s/(1 − exp(−s)), which gives the shape of the Debye one-phonon function for energy loss below the cutoff, has the derivative exp(−s) (exp s − 1 − s)/(1 − exp(−s))² with respect to s. -/
theorem deriv_debye_one_phonon_shape (s : ℝ) (hs : 0 < s) (hne : 1 - exp (-s) ≠ 0) (hne1 : (1 - exp (-s)) ^ 2 ≠ 0) :
    deriv (fun s ↦ s / (1 - exp (-s))) s = exp (-s) * (exp s - 1 - s) / (1 - exp (-s)) ^ 2 := by
  have hder : HasDerivAt (fun s ↦ s / (1 - exp (-s))) _ s :=
    (hasDerivAt_id' _).fun_div ((hasDerivAt_id' _).fun_neg.exp.const_sub 1) hne
  rw [hder.deriv]
  simp only [Real.exp_add, Real.exp_sub, Real.exp_neg]
  field_simp

end ThermalFactorsInOnePhononNeutron
